import Mathlib

/-!
# Electromigration in a metal line with parallel diffusion paths

Atoms in a metal line of rectangular cross section drift under a uniform electric field along the line, at uniform temperature and without stress or composition gradients. In a single path, atoms jump a length lm forward and backward, each at rate gm without force; f is the force and kt the thermal energy k_BT.

The line has width x, height z and grain size dg. Lattice, grain boundaries and interfaces act in parallel. qL is the lattice's charge number times diffusivity. qG (grain boundaries), qT (top), qS (each side wall) and qB (bottom) are such products for what each path adds to the lattice, with common nominal thickness dl. The factor ag is dg times the boundary length per plan-view area times the length-weighted mean of cos²θ, θ being the angle between boundary and line. Qs is the effective product, averaged over the cross section.
-/

open Real

namespace ElectromigrationInAMetalLineWith

/-- At zero force, the derivative of the mean atomic velocity with respect to the force equals the jump rate times the squared jump length, divided by the thermal energy. -/
theorem deriv_drift_velocity_at_zero_force (gm lm kt : ℝ) (hgm : 0 < gm) (hlm : 0 < lm) (hkt : 0 < kt) :
    deriv (fun f ↦ gm * lm * (exp (f * lm / (2 * kt)) - exp ((-f) * lm / (2 * kt)))) 0 = gm * lm ^ 2 / kt := by
  have hder : HasDerivAt (fun f ↦ gm * lm * (exp (f * lm / (2 * kt)) - exp ((-f) * lm / (2 * kt)))) _ 0 :=
    ((((hasDerivAt_id' _).mul_const lm).div_const (2 * kt)).exp.fun_sub (((hasDerivAt_id' _).fun_neg.mul_const lm).div_const (2 * kt)).exp).const_mul (gm * lm)
  rw [hder.deriv]
  simp
  ring

/-- The negative derivative of the logarithm of the effective product with respect to the logarithm of the line height equals the combined share of the top and bottom interfaces in that product. -/
theorem height_exponent_eq_top_and_bottom_share (x z dl dg ag qL qG qT qS qB Qs : ℝ) (hx : 0 < x) (hz : 0 < z) (hdl : 0 < dl)
    (hdg : 0 < dg) (hag : 0 < ag) (hqL : 0 < qL) (hqG : 0 < qG) (hqT : 0 < qT) (hqS : 0 < qS)
    (hqB : 0 < qB)
    (eQs : Qs = qL + ag * qG * dl / dg + qT * dl / z + 2 * qS * dl / x + qB * dl / z) :
    (-z) * deriv (fun z ↦ log (qL + ag * qG * dl / dg + qT * dl / z + 2 * qS * dl / x + qB * dl / z)) z = (qT + qB) * dl / (z * Qs) := by
  subst eQs
  have hder : HasDerivAt (fun z ↦ log (qL + ag * qG * dl / dg + qT * dl / z + 2 * qS * dl / x + qB * dl / z)) _ z :=
    (((((hasDerivAt_const _ (qT * dl)).fun_div (hasDerivAt_id' _) (by positivity)).const_add (qL + ag * qG * dl / dg)).add_const (2 * qS * dl / x)).fun_add ((hasDerivAt_const _ (qB * dl)).fun_div (hasDerivAt_id' _) (by positivity))).log (by positivity)
  rw [hder.deriv]
  field_simp
  ring

/-- The negative derivative of the logarithm of the effective product with respect to the logarithm of the line width equals the share of the two side walls in that product. -/
theorem width_exponent_eq_side_wall_share (x z dl dg ag qL qG qT qS qB Qs : ℝ) (hx : 0 < x) (hz : 0 < z) (hdl : 0 < dl)
    (hdg : 0 < dg) (hag : 0 < ag) (hqL : 0 < qL) (hqG : 0 < qG) (hqT : 0 < qT) (hqS : 0 < qS)
    (hqB : 0 < qB)
    (eQs : Qs = qL + ag * qG * dl / dg + qT * dl / z + 2 * qS * dl / x + qB * dl / z) :
    (-x) * deriv (fun x ↦ log (qL + ag * qG * dl / dg + qT * dl / z + 2 * qS * dl / x + qB * dl / z)) x = 2 * qS * dl / (x * Qs) := by
  subst eQs
  have hder : HasDerivAt (fun x ↦ log (qL + ag * qG * dl / dg + qT * dl / z + 2 * qS * dl / x + qB * dl / z)) _ x :=
    ((((hasDerivAt_const _ (2 * qS * dl)).fun_div (hasDerivAt_id' _) (by positivity)).const_add (qL + ag * qG * dl / dg + qT * dl / z)).add_const (qB * dl / z)).log (by positivity)
  rw [hder.deriv]
  field_simp
  ring

end ElectromigrationInAMetalLineWith
